import Mathlib

/-!
# Trap energy and error propagation in two-step tunnelling

Electrons tunnel from n-GaN to a metal through a depletion barrier, via a resonant trap at a fixed energy Et below the local conduction-band edge. At band bending Eb, the capture rate is modelled as ν exp(−Et/e0) and the emission rate as ν exp(−(Eb − Et)/e0). a1 and a2 are two band bendings, l1 and l2 the natural logarithms of the emission rates there, and lc that of the capture rate at a1. Hence e0 = (a2 − a1)/(l1 − l2) and, with k0 = (l1 − lc)/(l1 − l2), Et = (a1 + (a2 − a1)k0)/2. The independent errors are u0, the standard error of each band bending, and r0, the relative standard error of each rate. x is the natural logarithm of emission rate over capture rate; the steady two-step rate is 1/cosh(x/2) times its optimum at the same band bending.
-/

open Real

namespace TrapEnergyAndErrorPropagationIn

/-- The derivative of the trap energy Et with respect to the band bending a1, with the other data held fixed, is (1 − k0)/2. -/
theorem deriv_trap_energy_wrt_first_band_bending (a1 a2 l1 l2 lc k0 : ℝ) (hne : l1 - l2 ≠ 0) (ek0 : k0 = (l1 - lc) / (l1 - l2)) :
    deriv (fun a1 ↦ (a1 + (a2 - a1) * (l1 - lc) / (l1 - l2)) / 2) a1 = (1 - k0) / 2 := by
  subst ek0
  have hder : HasDerivAt (fun a1 ↦ (a1 + (a2 - a1) * (l1 - lc) / (l1 - l2)) / 2) _ a1 :=
    ((hasDerivAt_id' _).fun_add ((((hasDerivAt_id' _).const_sub a2).mul_const (l1 - lc)).div_const (l1 - l2))).div_const 2
  rw [hder.deriv]
  ring

/-- The derivative of the trap energy Et with respect to the band bending a2, with the other data held fixed, is k0/2. -/
theorem deriv_trap_energy_wrt_second_band_bending (a1 a2 l1 l2 lc k0 : ℝ) (hne : l1 - l2 ≠ 0) (ek0 : k0 = (l1 - lc) / (l1 - l2)) :
    deriv (fun a2 ↦ (a1 + (a2 - a1) * (l1 - lc) / (l1 - l2)) / 2) a2 = k0 / 2 := by
  subst ek0
  have hder : HasDerivAt (fun a2 ↦ (a1 + (a2 - a1) * (l1 - lc) / (l1 - l2)) / 2) _ a2 :=
    (((((hasDerivAt_id' _).sub_const a1).mul_const (l1 - lc)).div_const (l1 - l2)).const_add a1).div_const 2
  rw [hder.deriv]
  ring

/-- The derivative of the trap energy Et with respect to l1, the logarithm of the emission rate at a1, is e0(1 − k0)/2 with the other data held fixed. -/
theorem deriv_trap_energy_wrt_log_first_emission_rate (a1 a2 l1 l2 lc e0 k0 : ℝ) (hne : l1 - l2 ≠ 0) (ee0 : e0 = (a2 - a1) / (l1 - l2))
    (ek0 : k0 = (l1 - lc) / (l1 - l2)) :
    deriv (fun l1 ↦ (a1 + (a2 - a1) * (l1 - lc) / (l1 - l2)) / 2) l1 = e0 * (1 - k0) / 2 := by
  subst ek0 ee0
  have hder : HasDerivAt (fun l1 ↦ (a1 + (a2 - a1) * (l1 - lc) / (l1 - l2)) / 2) _ l1 :=
    (((((hasDerivAt_id' _).sub_const lc).const_mul (a2 - a1)).fun_div ((hasDerivAt_id' _).sub_const l2) hne).const_add a1).div_const 2
  rw [hder.deriv]
  field_simp

/-- The derivative of the trap energy Et with respect to l2, the logarithm of the emission rate at a2, is e0 k0/2 with the other data held fixed. -/
theorem deriv_trap_energy_wrt_log_second_emission_rate (a1 a2 l1 l2 lc e0 k0 : ℝ) (hne : l1 - l2 ≠ 0) (ee0 : e0 = (a2 - a1) / (l1 - l2))
    (ek0 : k0 = (l1 - lc) / (l1 - l2)) :
    deriv (fun l2 ↦ (a1 + (a2 - a1) * (l1 - lc) / (l1 - l2)) / 2) l2 = e0 * k0 / 2 := by
  subst ek0 ee0
  have hder : HasDerivAt (fun l2 ↦ (a1 + (a2 - a1) * (l1 - lc) / (l1 - l2)) / 2) _ l2 :=
    (((hasDerivAt_const _ ((a2 - a1) * (l1 - lc))).fun_div ((hasDerivAt_id' _).const_sub l1) hne).const_add a1).div_const 2
  rw [hder.deriv]
  field_simp
  ring

/-- The derivative of the trap energy Et with respect to lc, the logarithm of the capture rate at a1, is −e0/2 with the other data held fixed. -/
theorem deriv_trap_energy_wrt_log_capture_rate (a1 a2 l1 l2 lc e0 : ℝ) (hne : l1 - l2 ≠ 0) (ee0 : e0 = (a2 - a1) / (l1 - l2)) :
    deriv (fun lc ↦ (a1 + (a2 - a1) * (l1 - lc) / (l1 - l2)) / 2) lc = (-e0) / 2 := by
  subst ee0
  have hder : HasDerivAt (fun lc ↦ (a1 + (a2 - a1) * (l1 - lc) / (l1 - l2)) / 2) _ lc :=
    (((((hasDerivAt_id' _).const_sub l1).const_mul (a2 - a1)).div_const (l1 - l2)).const_add a1).div_const 2
  rw [hder.deriv]
  ring

/-- The first-order variance of e0, summed from the squared contributions of the two band bendings and the two emission rates, equals e0²(2u0²/(a2 − a1)² + 2r0²/(l1 − l2)²). -/
theorem first_order_variance_of_tunnelling_energy (a1 a2 l1 l2 u0 r0 e0 : ℝ) (hne : l1 - l2 ≠ 0) (hne1 : (a2 - a1) ^ 2 ≠ 0)
    (hne2 : (l1 - l2) ^ 2 ≠ 0) (ee0 : e0 = (a2 - a1) / (l1 - l2)) :
    u0 ^ 2 * ((deriv (fun a1 ↦ (a2 - a1) / (l1 - l2)) a1) ^ 2 + (deriv (fun a2 ↦ (a2 - a1) / (l1 - l2)) a2) ^ 2) + r0 ^ 2 * ((deriv (fun l1 ↦ (a2 - a1) / (l1 - l2)) l1) ^ 2 + (deriv (fun l2 ↦ (a2 - a1) / (l1 - l2)) l2) ^ 2) = e0 ^ 2 * (2 * u0 ^ 2 / (a2 - a1) ^ 2 + 2 * r0 ^ 2 / (l1 - l2) ^ 2) := by
  subst ee0
  have hder1 : HasDerivAt (fun a1 ↦ (a2 - a1) / (l1 - l2)) _ a1 :=
    ((hasDerivAt_id' _).const_sub a2).div_const (l1 - l2)
  have hder2 : HasDerivAt (fun a2 ↦ (a2 - a1) / (l1 - l2)) _ a2 :=
    ((hasDerivAt_id' _).sub_const a1).div_const (l1 - l2)
  have hder3 : HasDerivAt (fun l1 ↦ (a2 - a1) / (l1 - l2)) _ l1 :=
    (hasDerivAt_const _ (a2 - a1)).fun_div ((hasDerivAt_id' _).sub_const l2) hne
  have hder4 : HasDerivAt (fun l2 ↦ (a2 - a1) / (l1 - l2)) _ l2 :=
    (hasDerivAt_const _ (a2 - a1)).fun_div ((hasDerivAt_id' _).const_sub l1) hne
  rw [hder1.deriv, hder2.deriv, hder3.deriv, hder4.deriv]
  grind

/-- For x > 0, where emission is faster than capture, the logarithm of the two-step rate relative to its optimum has the derivative −tanh(x/2)/2 with respect to x. -/
theorem deriv_log_relative_two_step_rate (x : ℝ) (hx : 0 < x) :
    deriv (fun x ↦ log (1 / cosh (x / 2))) x = (-tanh (x / 2)) / 2 := by
  have hder : HasDerivAt (fun x ↦ log (1 / cosh (x / 2))) _ x :=
    ((hasDerivAt_const _ 1).fun_div ((hasDerivAt_id' _).div_const 2).cosh (by positivity)).log (by positivity)
  rw [hder.deriv]
  simp only [Real.sinh_eq, Real.cosh_eq, Real.tanh_eq_sinh_div_cosh]
  field_simp
  ring

end TrapEnergyAndErrorPropagationIn
